import Mathlib

/-!
# Stress and thickness loss of a TiO₂ film crystallising on a rigid wafer

A stress-free amorphous TiO₂ film converts to anatase at constant mass on a rigid wafer that fixes its in-plane lengths. The converted film is isotropic and linearly elastic, its top surface is unloaded, and there is no thermal misfit. Strains are kept to first order.

Y is Young's modulus and n is Poisson's ratio of the converted film; x is the amorphous density and y the density of unstrained anatase. Except in the last theorem, s is the free volume shrinkage 1 − x/y, the fraction of volume a detached film would lose. The bonded film has in-plane elastic strain s/3, tensile stress Ys/(3(1 − n)) and fractional thickness loss s(1 + n)/(3(1 − n)). In the last theorem, s is instead the fractional thickness loss, and the stress is Ys/(1 + n). Derivatives are taken with respect to x or n.
-/

open Real

namespace StressAndThicknessLossOfA

/-- The free normal shrinkage s/3 and the Poisson contraction (s/3)·2n/(1 − n) add up to the fractional thickness loss s(1 + n)/(3(1 − n)). -/
theorem thickness_loss_eq_free_plus_poisson_contraction (n s : ℝ) (hn : 0 < n) (hs : 0 < s) (hne : 1 - n ≠ 0) (hne1 : 3 * (1 - n) ≠ 0) :
    s / 3 * (1 + 2 * n / (1 - n)) = s * (1 + n) / (3 * (1 - n)) := by
  field_simp
  ring

/-- At fixed crystal density y, the derivative of the free shrinkage 1 − x/y with respect to the amorphous density x, multiplied by x and divided by the shrinkage, equals −x/(y − x). -/
theorem relative_sensitivity_of_shrinkage_to_amorphous_density (x y : ℝ) (hx : 0 < x) (hy : 0 < y) (hne : 1 - x / y ≠ 0) (hne1 : y - x ≠ 0) :
    deriv (fun x ↦ 1 - x / y) x * x / (1 - x / y) = (-x) / (y - x) := by
  have hder : HasDerivAt (fun x ↦ 1 - x / y) _ x :=
    ((hasDerivAt_id' _).div_const y).const_sub 1
  rw [hder.deriv]
  field_simp

/-- The elastic volume strain 2(1 − 2n)s/(3(1 − n)) equals the free volume shrinkage s minus the fractional thickness loss. -/
theorem elastic_volume_strain_eq_shrinkage_sub_thickness_loss (n s : ℝ) (hn : 0 < n) (hs : 0 < s) (hne : 3 * (1 - n) ≠ 0) :
    2 * (1 - 2 * n) * s / (3 * (1 - n)) = s - s * (1 + n) / (3 * (1 - n)) := by
  grind

/-- At fixed Young's modulus Y and free shrinkage s, the derivative of the stress Ys/(3(1 − n)) with respect to Poisson's ratio n, divided by the stress, equals 1/(1 − n). -/
theorem stress_sensitivity_to_poisson_ratio_at_fixed_shrinkage (Y n s : ℝ) (hY : 0 < Y) (hn : 0 < n) (hs : 0 < s) (hne : Y * s / (3 * (1 - n)) ≠ 0)
    (hne1 : 3 * (1 - n) ≠ 0) (hne2 : 1 - n ≠ 0) :
    deriv (fun n ↦ Y * s / (3 * (1 - n))) n / (Y * s / (3 * (1 - n))) = 1 / (1 - n) := by
  have hder : HasDerivAt (fun n ↦ Y * s / (3 * (1 - n))) _ n :=
    (hasDerivAt_const _ (Y * s)).fun_div (((hasDerivAt_id' _).const_sub 1).const_mul 3) hne1
  rw [hder.deriv]
  field_simp
  ring

/-- At fixed Young's modulus Y and fractional thickness loss, here called s, the derivative of the stress Ys/(1 + n) with respect to Poisson's ratio n, divided by the stress, equals −1/(1 + n). -/
theorem stress_sensitivity_to_poisson_ratio_at_fixed_thickness_loss (Y n s : ℝ) (hY : 0 < Y) (hn : 0 < n) (hs : 0 < s) :
    deriv (fun n ↦ Y * s / (1 + n)) n / (Y * s / (1 + n)) = (-1) / (1 + n) := by
  have hder : HasDerivAt (fun n ↦ Y * s / (1 + n)) _ n :=
    (hasDerivAt_const _ (Y * s)).fun_div ((hasDerivAt_id' _).const_add 1) (by positivity)
  rw [hder.deriv]
  field_simp
  ring

end StressAndThicknessLossOfA
